import Mathlib

/-!
# Diffuse-layer and site terms in the contact-angle titration of an oxide

Charging an oxide in aqueous electrolyte lowers the solid-liquid tension by G = ∫z du, in units of kTσ*/e, integrated from the point of zero charge (pzc). Here u = (pH − pzc) ln 10, and z = −σ₀/σ* is the reduced negative surface charge, with σ₀ the charge per area and σ* = (8εε₀nkT)^(1/2) for relative permittivity ε and salt number density n. Independent sites (SOH₂⁺, SOH, SO⁻) obey mass action, and the countercharge lies in a Gouy–Chapman layer behind a Stern layer.

Then u is the sum of 2 arsinh z = −eψ_d/kT (ψ_d the diffuse-layer potential), a Stern term, and w = u + eψ₀/kT (ψ₀ the surface potential). With d = 2×10^(pzc − pK₋), where pK₋ refers to deprotonation of SOH, the net fraction of negative sites is d sinh w/(1 + d cosh w) = z/M, where M = eN/σ* for N sites per area.
-/

open Real

namespace DiffuseLayerAndSiteTermsIn

/-- For reduced charge z > 0, the derivative with respect to z of the diffuse-layer term 2(√(1 + z²) − 1) equals z times the derivative of the reduced potential drop 2 arsinh z. -/
theorem diffuse_term_deriv_eq_charge_mul_potential_drop_deriv (z : ℝ) (hz : 0 < z) :
    deriv (fun z ↦ 2 * (√(1 + z ^ 2) - 1)) z = z * deriv (fun z ↦ 2 * arsinh z) z := by
  have hder1 : HasDerivAt (fun z ↦ 2 * (√(1 + z ^ 2) - 1)) _ z :=
    (((((hasDerivAt_id' _).fun_pow 2).const_add 1).sqrt (by positivity)).sub_const 1).const_mul 2
  have hder2 : HasDerivAt (fun z ↦ 2 * arsinh z) _ z :=
    (hasDerivAt_id' _).arsinh.const_mul 2
  rw [hder1.deriv, hder2.deriv]
  ring

/-- For w > 0 and d > 0, the derivative with respect to w of ln((1 + d cosh w)/(1 + d)), the site term of G divided by M, equals the net fraction of negative sites, d sinh w/(1 + d cosh w). -/
theorem site_term_deriv_eq_net_negative_fraction (w d : ℝ) (hw : 0 < w) (hd : 0 < d) :
    deriv (fun w ↦ log ((1 + d * cosh w) / (1 + d))) w = d * sinh w / (1 + d * cosh w) := by
  have hder : HasDerivAt (fun w ↦ log ((1 + d * cosh w) / (1 + d))) _ w :=
    ((((hasDerivAt_id' _).cosh.const_mul d).const_add 1).div_const (1 + d)).log (by positivity)
  rw [hder.deriv]
  field_simp

end DiffuseLayerAndSiteTermsIn
